import Mathlib

/-!
# Impedance Step and First Spurious Resonance of a Half-Wave Resonator

A transmission-line resonator consists of a centre section and two identical end sections, open at their outer ends. The lines are lossless, with impedances and delays independent of frequency, and each end section has half the delay of the centre section. Voltage and current are continuous at the impedance steps.

The symbol k is the impedance of an end section divided by that of the centre section. The symbol rr is the voltage reflection coefficient at a step for a wave arriving from the centre section. In this model, the lowest nonzero resonance frequency f₀ and the next one fₛ have the ratio fₛ/f₀ = π / (2 arctan √k).
-/

open Real

namespace ImpedanceStepAndFirstSpuriousResonance

/-- For the step reflection coefficient rr = (k − 1)/(k + 1), the quotient (1 + rr)/(1 − rr) equals the impedance ratio k. -/
theorem impedance_ratio_from_reflection_coefficient (k rr : ℝ) (hk : 0 < k) (hne : 1 - rr ≠ 0) (err : rr = (k - 1) / (k + 1)) :
    (1 + rr) / (1 - rr) = k := by
  subst err
  field_simp
  ring

/-- For k > 0, the derivative of the resonance frequency ratio π / (2 arctan √k) with respect to the impedance ratio k is −π / (4 √k (1 + k) (arctan √k)²). -/
theorem deriv_resonance_ratio_wrt_impedance_ratio (k : ℝ) (hk : 0 < k) :
    deriv (fun k ↦ π / (2 * arctan (√k))) k = (-π) / (4 * √k * (1 + k) * (arctan (√k)) ^ 2) := by
  have hder : HasDerivAt (fun k ↦ π / (2 * arctan (√k))) _ k :=
    (hasDerivAt_const _ π).fun_div (((hasDerivAt_id' _).sqrt (by positivity)).arctan.const_mul 2) (by positivity)
  rw [hder.deriv]
  field_simp
  rw [Real.sq_sqrt (by positivity)]
  ring

end ImpedanceStepAndFirstSpuriousResonance
